import Mathlib

/-!
# Surface-potential decay of a corona-charged Al₂O₃ film: charge drift and ohmic conduction

An anodic Al₂O₃ film on grounded aluminium has been charged positively by a corona and is left in open circuit from time t = 0, so the total current density (displacement plus conduction) is zero. Two models of the decay are considered.

In the first, the whole charge enters the film at t = 0 and drifts with constant mobility m, without trapping, diffusion or other carriers. Here x is the distance from the free surface towards the metal, and the field E is counted positive in that direction. From the surface to the leading carriers, E = x/(m·t).

In the second, the charge stays on the surface and is neutralised by ohmic conduction through the film, whose field is uniform. Here U is the initial surface potential relative to the metal, s the conductivity and p the absolute permittivity of the film.
-/

open Real

namespace SurfacePotentialDecayOfACorona

/-- The field E = x/(m·t) satisfies the open-circuit drift equation ∂E/∂t + m·E·∂E/∂x = 0. -/
theorem drift_field_satisfies_zero_current_equation (x t m : ℝ) (hx : 0 < x) (ht : 0 < t) (hm : 0 < m) :
    deriv (fun t ↦ x / (m * t)) t + m * (x / (m * t)) * deriv (fun x ↦ x / (m * t)) x = 0 := by
  have hder1 : HasDerivAt (fun t ↦ x / (m * t)) _ t :=
    (hasDerivAt_const _ x).fun_div ((hasDerivAt_id' _).const_mul m) (by positivity)
  have hder2 : HasDerivAt (fun x ↦ x / (m * t)) _ x :=
    (hasDerivAt_id' _).div_const (m * t)
  rw [hder1.deriv, hder2.deriv]
  ring

/-- The surface potential V = U·exp(−s·t/p) satisfies the ohmic decay equation p·dV/dt + s·V = 0. -/
theorem exponential_potential_satisfies_ohmic_decay_equation (t U s p : ℝ) (ht : 0 < t) (hU : 0 < U) (hs : 0 < s) (hp : 0 < p) :
    p * deriv (fun t ↦ U * exp ((-s) * t / p)) t + s * U * exp ((-s) * t / p) = 0 := by
  have hder : HasDerivAt (fun t ↦ U * exp ((-s) * t / p)) _ t :=
    (((hasDerivAt_id' _).const_mul (-s)).div_const p).exp.const_mul U
  rw [hder.deriv]
  field_simp
  ring

end SurfacePotentialDecayOfACorona
